import Mathlib

/-!
# Divisor truncation limit in SRT division with a carry-save residual estimate

SRT division updates a residual by w → rr·w − q·dd, with radix rr and digit q between −aa and aa. Each step must preserve |w| ≤ pp·dd, where pp = aa/(rr − 1) is the redundancy factor; ee is an excess over this bound. dd is the divisor (at least 1/2) or, in selection windows, the left end of a divisor interval of width dl. The constant separating digits kk − 1 and kk must lie in the window from (kk − pp)(dd + dl) to (kk − 1 + pp)dd. A carry-save estimate of rr·w, with last-bit weight uu and error in [0, 2uu), lowers the upper edge by uu and restricts constants to multiples of uu. The corner cell (dd = 1/2, kk = aa) has the narrowest window; ff is the fractional part of (aa − 1 + pp)/(2uu).
-/

open Real

namespace DivisorTruncationLimitInSrtDivision

/-- If the residual exceeds the bound aa/(rr − 1)·dd by ee, one step with the largest digit aa leaves a residual that exceeds it by rr·ee. -/
theorem residual_excess_is_multiplied_by_radix (dd ee aa rr : ℝ) (hdd : 0 < dd) (hee : 0 < ee) (haa : 0 < aa) (hrr : 0 < rr)
    (hne : rr - 1 ≠ 0) :
    rr * (aa / (rr - 1) * dd + ee) - aa * dd = aa / (rr - 1) * dd + rr * ee := by
  field_simp
  ring

/-- For a residual compared at full precision, the upper edge of the selection window minus its lower edge equals (2pp − 1)·dd − (kk − pp)·dl. -/
theorem selection_window_width_for_exact_residual (kk dd dl pp : ℝ) (hkk : 0 < kk) (hdd : 0 < dd) (hdl : 0 < dl) (hpp : 0 < pp) :
    (kk - 1 + pp) * dd - (kk - pp) * (dd + dl) = (2 * pp - 1) * dd - (kk - pp) * dl := by
  ring

/-- The reflection m → −m − uu sends the upper edge (kk − 1 + pp)·dd − uu of the carry-save window to (1 − kk − pp)·dd, the lower edge of the window between digits −kk and 1 − kk. -/
theorem reflection_of_upper_window_edge (kk dd uu pp : ℝ) (hkk : 0 < kk) (hdd : 0 < dd) (huu : 0 < uu) (hpp : 0 < pp) :
    (-((kk - 1 + pp) * dd - uu)) - uu = (1 - kk - pp) * dd := by
  ring

/-- The divisor interval width at which the carry-save window of the corner cell has zero width equals the full-precision limit (2pp − 1)/(2(aa − pp)) minus uu/(aa − pp). -/
theorem corner_cell_limit_with_estimate_error (uu pp aa : ℝ) (huu : 0 < uu) (hpp : 0 < pp) (haa : 0 < aa) (hne : aa - pp ≠ 0)
    (hne1 : 2 * (aa - pp) ≠ 0) :
    ((aa - 1 + pp) / 2 - uu) / (aa - pp) - 1 / 2 = (2 * pp - 1) / (2 * (aa - pp)) - uu / (aa - pp) := by
  field_simp
  ring

/-- For ff > 0, the divisor interval width at which the lower edge of the corner cell's window reaches (aa − 1 + pp)/2 − (1 + ff)·uu, the highest grid point allowed by the upper edge, equals the full-precision limit (2pp − 1)/(2(aa − pp)) times 1 − (1 + ff)·2uu/(2pp − 1). -/
theorem corner_cell_limit_with_estimate_error_and_grid (uu pp ff aa : ℝ) (huu : 0 < uu) (hpp : 0 < pp) (hff : 0 < ff) (haa : 0 < aa)
    (hne : aa - pp ≠ 0) (hne1 : 2 * (aa - pp) ≠ 0) (hne2 : 2 * pp - 1 ≠ 0) :
    ((aa - 1 + pp) / 2 - (1 + ff) * uu) / (aa - pp) - 1 / 2 = (2 * pp - 1) / (2 * (aa - pp)) * (1 - (1 + ff) * 2 * uu / (2 * pp - 1)) := by
  grind

/-- When the largest digit is rr/2, so that the redundancy factor is rr/(2(rr − 1)), the full-precision limit on the divisor interval width equals 1/(rr·(rr − 2)). -/
theorem full_precision_limit_for_half_radix_digit_set (rr : ℝ) (hrr : 0 < rr) (hne : 2 * (rr / 2 - rr / (2 * (rr - 1))) ≠ 0)
    (hne1 : 2 * (rr - 1) ≠ 0) (hne2 : rr * (rr - 2) ≠ 0) :
    (2 * (rr / (2 * (rr - 1))) - 1) / (2 * (rr / 2 - rr / (2 * (rr - 1)))) = 1 / (rr * (rr - 2)) := by
  grind

/-- When the largest digit is rr/2, so that pp = rr/(2(rr − 1)), the correction parameter 2uu/(2pp − 1) equals 2(rr − 1)·uu. -/
theorem correction_parameter_for_half_radix_digit_set (uu rr : ℝ) (huu : 0 < uu) (hrr : 0 < rr) (hne : 2 * (rr / (2 * (rr - 1))) - 1 ≠ 0)
    (hne1 : 2 * (rr - 1) ≠ 0) :
    2 * uu / (2 * (rr / (2 * (rr - 1))) - 1) = 2 * (rr - 1) * uu := by
  grind

end DivisorTruncationLimitInSrtDivision
